import Mathlib

/-!
# Boundary slopes of steady precursor profiles in a film on an impermeable substrate

Precursor vapour infiltrates a polymer film of thickness h on an impermeable substrate. It diffuses with constant diffusivity D and, while trapping sites are unsaturated, is trapped with first-order rate constant k. The steady density c obeys D c″ = k c (primes denote depth derivatives), with c = c₀ at the exposed surface.

In the theorems, p = h√(k/D) > 0 is the Thiele modulus and x is depth divided by h: x = 0 is the exposed surface and x = 1 the substrate. Both profiles give c/c₀. The correct one is cosh(p(1 − x))/cosh p. The wrong half-thickness profile, cosh(p(1/2 − x))/cosh(p/2), treats the film as a slab with c = c₀ at both faces. Slopes are derivatives with respect to x; minus the slope is the flux towards the substrate in units of Dc₀/h.
-/

open Real

namespace BoundarySlopesOfSteadyPrecursorProfiles

/-- The wrong half-thickness profile has slope p·tanh(p/2) at the substrate. -/
theorem half_thickness_profile_slope_at_substrate (p : ℝ) (hp : 0 < p) :
    deriv (fun x ↦ cosh (p * (1 / 2 - x)) / cosh (p / 2)) 1 = p * tanh (p / 2) := by
  have hder : HasDerivAt (fun x ↦ cosh (p * (1 / 2 - x)) / cosh (p / 2)) _ 1 :=
    (((hasDerivAt_id' _).const_sub (1 / 2)).const_mul p).cosh.div_const (cosh (p / 2))
  rw [hder.deriv]
  simp only [Real.sinh_eq, Real.cosh_eq, Real.tanh_eq_sinh_div_cosh]
  field_simp
  ring

/-- The correct profile has zero slope at the substrate, so it carries no diffusive flux there. -/
theorem correct_profile_slope_zero_at_substrate (p : ℝ) (hp : 0 < p) :
    deriv (fun x ↦ cosh (p * (1 - x)) / cosh p) 1 = 0 := by
  have hder : HasDerivAt (fun x ↦ cosh (p * (1 - x)) / cosh p) _ 1 :=
    (((hasDerivAt_id' _).const_sub 1).const_mul p).cosh.div_const (cosh p)
  rw [hder.deriv]
  norm_num

/-- Minus the slope of the correct profile at the exposed surface equals p·tanh p. This is the flux into the film in units of Dc₀/h. -/
theorem correct_profile_flux_at_exposed_surface (p : ℝ) (hp : 0 < p) :
    -deriv (fun x ↦ cosh (p * (1 - x)) / cosh p) 0 = p * tanh p := by
  have hder : HasDerivAt (fun x ↦ cosh (p * (1 - x)) / cosh p) _ 0 :=
    (((hasDerivAt_id' _).const_sub 1).const_mul p).cosh.div_const (cosh p)
  rw [hder.deriv]
  simp only [Real.sinh_eq, Real.cosh_eq, Real.tanh_eq_sinh_div_cosh]
  field_simp
  ring

end BoundarySlopesOfSteadyPrecursorProfiles
